import Mathlib

/-!
# Second-order loss of a surface coverage

On a Si(100) surface, SiH₂ is lost in the irreversible step 2 SiH₂ → 2 SiH + H₂. Its coverage x, the fraction of surface Si atoms present as SiH₂, obeys dx/dt = −2·k·x², where k is the rate constant, which may vary with time. Xs is the coverage at the start of the time interval considered, and Lam is the integral of k over that interval. The solution is then x = Xs / (1 + 2·Xs·Lam).

In a temperature ramp linear in reciprocal temperature, 1/T = 1/T₀ − a·t, an Arrhenius rate constant with activation energy E grows as k = r0·exp(bb·t). Here t is the time since the start of the ramp, r0 is the rate constant at t = 0, and bb = a·E/k_B, with k_B the Boltzmann constant. xt is the coverage at time t.
-/

open Real

namespace SecondOrderLossOfASurface

/-- The derivative of the later coverage Xs / (1 + 2·Xs·Lam) with respect to the starting coverage Xs, at fixed Lam, is the square of 1 / (1 + 2·Xs·Lam). This is the square of the ratio of the later coverage to the starting one. -/
theorem deriv_coverage_wrt_starting_coverage (Xs Lam : ℝ) (hXs : 0 < Xs) (hLam : 0 < Lam) :
    deriv (fun Xs ↦ Xs / (1 + 2 * Xs * Lam)) Xs = (1 / (1 + 2 * Xs * Lam)) ^ 2 := by
  have hder : HasDerivAt (fun Xs ↦ Xs / (1 + 2 * Xs * Lam)) _ Xs :=
    (hasDerivAt_id' _).fun_div ((((hasDerivAt_id' _).const_mul 2).mul_const Lam).const_add 1) (by positivity)
  rw [hder.deriv]
  field_simp
  ring

/-- The coverage Xs / (1 + 2·Xs·r0·(exp(bb·t) − 1)/bb) satisfies the second-order rate equation with the rate constant r0·exp(bb·t): its time derivative is −2·r0·exp(bb·t)·xt². -/
theorem coverage_satisfies_rate_equation_for_exponential_rate_constant (Xs r0 bb t xt : ℝ) (hXs : 0 < Xs) (hr0 : 0 < r0) (hbb : 0 < bb) (ht : 0 < t)
    (hne : 1 + 2 * Xs * r0 * (exp (bb * t) - 1) / bb ≠ 0)
    (ext : xt = Xs / (1 + 2 * Xs * r0 * (exp (bb * t) - 1) / bb)) :
    deriv (fun t ↦ Xs / (1 + 2 * Xs * r0 * (exp (bb * t) - 1) / bb)) t = (-2) * r0 * exp (bb * t) * xt ^ 2 := by
  subst ext
  have hder : HasDerivAt (fun t ↦ Xs / (1 + 2 * Xs * r0 * (exp (bb * t) - 1) / bb)) _ t :=
    (hasDerivAt_const _ Xs).fun_div ((((((hasDerivAt_id' _).const_mul bb).exp.sub_const 1).const_mul (2 * Xs * r0)).div_const bb).const_add 1) hne
  rw [hder.deriv]
  field_simp
  ring

end SecondOrderLossOfASurface
